import Mathlib

/-!
# Hénon–Heiles system: identities for the second-order normal form and its energy levels

In oscillator units, the Hénon–Heiles Hamiltonian is H = (px²+py²+x²+y²)/2 + λ(x²y−y³/3); gs is λ, taken positive. Motion in the central well is expanded in λ. The second-order Birkhoff–Gustavson normal form is Ja+Jb+λ²F0, where Ja, Jb are the actions of the circular modes a, b; the expression for F0 is taken as given. Na, Nb are these modes' occupation numbers, treated as positive reals. Einstein–Brillouin–Keller (EBK) quantisation sets Ja+Jb = ns+1 and Ja−Jb = ls, with ns the total and ls the vibrational angular momentum quantum number. k2 and k00 are the coefficients of λ² in the EBK energies of level (ns, ls) and of the ground state. In the last theorem, x, y are the components of the degenerate stretch coordinate of planar BF₃, and s1, s2, s3 are its bond extensions.
-/

open Real

namespace HNonHeilesSystemIdentitiesFor

/-- The lower bound r²/2 − gs·r³/3 of the potential at distance r from the origin takes the value 1/(6gs²), the saddle energy, at r = 1/gs. -/
theorem potential_at_saddle_radius (gs : ℝ) (hgs : 0 < gs) :
    (1 / gs) ^ 2 / 2 - gs * (1 / gs) ^ 3 / 3 = 1 / (6 * gs ^ 2) := by
  field_simp
  ring

/-- The normal form coefficient F0 = (Ja² + Jb²)/6 − 2JaJb equals (7L² − 5J²)/12, where J = Ja + Jb is the total action and L = Ja − Jb is the vibrational angular momentum. -/
theorem normal_form_in_total_action_and_angular_momentum (Ja Jb F0 : ℝ) (hJa : 0 < Ja) (hJb : 0 < Jb)
    (eF0 : F0 = (Ja ^ 2 + Jb ^ 2) / 6 - 2 * Ja * Jb) :
    F0 = (7 * (Ja - Jb) ^ 2 - 5 * (Ja + Jb) ^ 2) / 12 := by
  subst eF0
  ring

/-- The derivative of F0 with respect to Ja at fixed Jb, which is the coefficient of λ² in the angular frequency of mode a, equals Ja/3 − 2Jb. -/
theorem second_order_frequency_coefficient (Ja Jb : ℝ) (hJa : 0 < Ja) (hJb : 0 < Jb) :
    deriv (fun Ja ↦ (Ja ^ 2 + Jb ^ 2) / 6 - 2 * Ja * Jb) Ja = Ja / 3 - 2 * Jb := by
  have hder : HasDerivAt (fun Ja ↦ (Ja ^ 2 + Jb ^ 2) / 6 - 2 * Ja * Jb) _ Ja :=
    ((((hasDerivAt_id' _).fun_pow 2).add_const (Jb ^ 2)).div_const 6).fun_sub (((hasDerivAt_id' _).const_mul 2).mul_const Jb)
  rw [hder.deriv]
  ring

/-- The polynomial (Na + 1)(Na + 2)(Na + 3) − Na(Na − 1)(Na − 2), the number-state expression for the ladder operator commutator [a³, a†³], equals 9(Na + 1/2)² + 15/4. -/
theorem cubic_commutator_polynomial_in_shifted_occupation (Na : ℝ) (hNa : 0 < Na) :
    (Na + 1) * (Na + 2) * (Na + 3) - Na * (Na - 1) * (Na - 2) = 9 * (Na + 1 / 2) ^ 2 + 15 / 4 := by
  ring

/-- The polynomial (Na + 1)(Na + 2)Nb − Na(Na − 1)(Nb + 1), the number-state expression for the commutator [a²b†, a†²b], equals 4(Na + 1/2)(Nb + 1/2) − (Na + 1/2)² − 3/4. -/
theorem mixed_commutator_polynomial_in_shifted_occupations (Na Nb : ℝ) (hNa : 0 < Na) (hNb : 0 < Nb) :
    (Na + 1) * (Na + 2) * Nb - Na * (Na - 1) * (Nb + 1) = 4 * (Na + 1 / 2) * (Nb + 1 / 2) - (Na + 1 / 2) ^ 2 - 3 / 4 := by
  ring

/-- The coefficient of λ² in the EBK energy of level (ns, ls), measured from the ground state, is k2 − k00 = −5ns(ns + 2)/12 + 7ls²/12. -/
theorem second_order_term_value_coefficient (ns ls k00 k2 : ℝ) (ek00 : k00 = (7 * 0 ^ 2 - 5 * (0 + 1) ^ 2) / 12)
    (ek2 : k2 = (7 * ls ^ 2 - 5 * (ns + 1) ^ 2) / 12) :
    k2 - k00 = (-5) * ns * (ns + 2) / 12 + 7 * ls ^ 2 / 12 := by
  subst ek2 ek00
  ring

/-- At fixed ns, raising ls to ls + 2 changes the coefficient of λ² in the EBK energy by 7(ls + 1)/3. -/
theorem level_spacing_coefficient_within_shell (ns ls k2 : ℝ) (ek2 : k2 = (7 * ls ^ 2 - 5 * (ns + 1) ^ 2) / 12) :
    (7 * (ls + 2) ^ 2 - 5 * (ns + 1) ^ 2) / 12 - k2 = 7 * (ls + 1) / 3 := by
  subst ek2
  ring

/-- If each bond extension is √(2/3) times the projection of the stretch coordinate (x, y) on its bond direction, (0, 1) or (±√3/2, −1/2), then the squares of the three extensions sum to x² + y². -/
theorem sum_of_squared_bond_extensions (x y s1 s2 s3 : ℝ) (es1 : s1 = √(2 / 3) * y) (es2 : s2 = √(2 / 3) * (√3 * x / 2 - y / 2))
    (es3 : s3 = √(2 / 3) * ((-√3) * x / 2 - y / 2)) :
    s1 ^ 2 + s2 ^ 2 + s3 ^ 2 = x ^ 2 + y ^ 2 := by
  subst es3 es2 es1
  grind

end HNonHeilesSystemIdentitiesFor
